import Mathlib

/-!
# Deflection of an ion by random charges on a dielectric wall

An ion flies through vacuum parallel to a flat dielectric wall of relative permittivity K. The wall carries surface charges whose signs are independent, with plus and minus equally likely. Its polarization multiplies the vacuum field of a surface charge by 2/(K + 1). For a charge in the vacuum in front of the wall, the polarization acts like an image charge of (1 − K)/(1 + K) times that charge. Each surface charge turns the ion by a small angle, toward the wall or away from it depending on the sign of the charge, and these angles add. The symbols q1 and q2 are the magnitudes of the angles due to two surface charges.
-/

open Real

namespace DeflectionOfAnIonByRandom

/-- A unit charge and its image charge (1 − K)/(1 + K) add up to 2/(K + 1), the field factor of a charge on the surface. -/
theorem charge_plus_image_eq_surface_field_factor (K : ℝ) (hK : 0 < K) :
    1 + (1 - K) / (1 + K) = 2 / (K + 1) := by
  field_simp
  ring

/-- The squared total deflection by two surface charges, averaged over the cases of equal and opposite signs, is the sum of the squares of the two single deflections. -/
theorem mean_square_deflection_eq_sum_of_squares (q1 q2 : ℝ) (hq1 : 0 < q1) (hq2 : 0 < q2) :
    ((q1 + q2) ^ 2 + (q1 - q2) ^ 2) / 2 = q1 ^ 2 + q2 ^ 2 := by
  ring

end DeflectionOfAnIonByRandom
